import Mathlib

/-!
# Relations among the NRQED coefficients of a model proton

A model spin-½ proton (mass M, charge e, ħ = c = 1) has Dirac and Pauli form factors F₁ = 1 + g1·z and F₂ = k + g2·z. Here z = (ω²−q²)/M², with energy transfer ω and momentum transfer q, and k is the anomalous magnetic moment. Matching its current to the nonrelativistic QED (NRQED) Hamiltonian through 1/M³, at first order in the field, gives closed forms for the Hamiltonian's coefficients. The theorems take these as hypotheses. With π = p−eA, Pauli matrices σ, electric and magnetic fields E and B, and braces for anticommutators, the coefficients enter these terms:

Fermi: −modF·e(σ·B)/(2M)
Darwin: −modD·e(∇·E)/(8M²)
Spin–orbit: +modS·eσ·(π×E−E×π)/(8M²)

At order 1/M³:
+modW1·e{π²,σ·B}/(8M³)
−2·modW2·eπⁱ(σ·B)πⁱ/(8M³)
+modP·e[(σ·π)(B·π)+(π·B)(σ·π)]/(8M³)
+modM·e{πⁱ,(∇×B)ⁱ}/(8M³)
-/

open Real

namespace RelationsAmongTheNrqedCoefficientsOf

/-- With the model's values modF = 1 + k and modS = 1 + 2k, the spin–orbit coefficient is twice the Fermi coefficient minus one. -/
theorem spin_orbit_eq_twice_fermi_sub_one (k modF modS : ℝ) (emodF : modF = 1 + k) (emodS : modS = 1 + 2 * k) :
    modS = 2 * modF - 1 := by
  subst emodS emodF
  ring

/-- With the model's closed forms, the coefficient modW2 of the πⁱ(σ·B)πⁱ term is one less than the coefficient modW1 of the {π²,σ·B} term. -/
theorem w2_eq_w1_sub_one (k g1 g2 modW1 modW2 : ℝ) (emodW1 : modW1 = 1 + k / 2 + 4 * g1 + 4 * g2)
    (emodW2 : modW2 = k / 2 + 4 * g1 + 4 * g2) :
    modW2 = modW1 - 1 := by
  subst emodW2 emodW1
  ring

/-- With the model's values modF = 1 + k and modP = k, the coefficient modP of the (σ·π)(B·π) + (π·B)(σ·π) term is the Fermi coefficient minus one. -/
theorem p_coefficient_eq_fermi_sub_one (k modF modP : ℝ) (emodF : modF = 1 + k) (emodP : modP = k) :
    modP = modF - 1 := by
  subst emodP emodF
  ring

/-- With the model's closed forms, twice the coefficient modM of the {πⁱ,(∇×B)ⁱ} term equals the Darwin coefficient minus the Fermi coefficient. -/
theorem twice_curl_b_coefficient_eq_darwin_sub_fermi (k g1 modD modF modM : ℝ) (emodD : modD = 1 + 2 * k + 8 * g1) (emodF : modF = 1 + k)
    (emodM : modM = k / 2 + 4 * g1) :
    2 * modM = modD - modF := by
  subst emodM emodF emodD
  ring

/-- In the model, the slope g1 of the Dirac form factor with respect to z is recovered from the Darwin and Fermi coefficients as (modD − 2·modF + 1)/8. -/
theorem dirac_slope_from_darwin_and_fermi (k g1 modD modF : ℝ) (emodD : modD = 1 + 2 * k + 8 * g1) (emodF : modF = 1 + k) :
    (modD - 2 * modF + 1) / 8 = g1 := by
  subst emodF emodD
  ring

/-- In the model, the slope g2 of the Pauli form factor with respect to z is recovered from modW1 and the Darwin and Fermi coefficients as (2·modW1 − modD + modF − 2)/8. -/
theorem pauli_slope_from_w1_darwin_and_fermi (k g1 g2 modD modF modW1 : ℝ) (emodD : modD = 1 + 2 * k + 8 * g1) (emodF : modF = 1 + k)
    (emodW1 : modW1 = 1 + k / 2 + 4 * g1 + 4 * g2) :
    (2 * modW1 - modD + modF - 2) / 8 = g2 := by
  subst emodW1 emodF emodD
  ring

end RelationsAmongTheNrqedCoefficientsOf
